import Mathlib

/-!
# Special cases of the N/Si ratio at which Si–Si bonds vanish in hydrogenated silicon nitride

In hydrogenated silicon nitride, SiNx:H, x is the ratio of N atoms to Si atoms. The symbol hs denotes the fraction of all atoms that are hydrogen, and fs the fraction of the hydrogen bound to silicon, the rest being bound to nitrogen. Each Si atom is assumed to form four single bonds, each N atom three and each H atom one, with no N–N bonds and no H₂ molecules. Counting bond ends gives the number of Si–Si bonds per atom as

[(1 − hs)(4 − 3x)/(1 + x) + hs(1 − 2fs)]/2.

This vanishes at the ratio

x₀ = [4(1 − hs) + hs(1 − 2fs)]/[3(1 − hs) − hs(1 − 2fs)].

The theorems evaluate this expression for x₀ at hs = 0 and at fs = 1/2.
-/

open Real

namespace SpecialCasesOfTheNSi

/-- With the hydrogen content set to zero, the expression for x₀ equals 4/3, the N/Si ratio of Si₃N₄, for any positive fs. -/
theorem vanishing_ratio_eq_four_thirds_without_hydrogen (fs : ℝ) (hfs : 0 < fs) (hne : 3 * (1 - 0) - 0 * (1 - 2 * fs) ≠ 0) :
    (4 * (1 - 0) + 0 * (1 - 2 * fs)) / (3 * (1 - 0) - 0 * (1 - 2 * fs)) = 4 / 3 := by
  ring

/-- With the hydrogen shared equally between silicon and nitrogen, the expression for x₀ equals 4/3 for any positive hydrogen content hs at which its denominator is nonzero. -/
theorem vanishing_ratio_eq_four_thirds_for_equally_shared_hydrogen (hs : ℝ) (hhs : 0 < hs) (hne : 3 * (1 - hs) - hs * (1 - 2 * (1 / 2)) ≠ 0) :
    (4 * (1 - hs) + hs * (1 - 2 * (1 / 2))) / (3 * (1 - hs) - hs * (1 - 2 * (1 / 2))) = 4 / 3 := by
  grind

end SpecialCasesOfTheNSi
